import Mathlib

/-!
# Facet takeover in a vapour-etched (100) trench

A vapour etches a symmetric trapezoidal trench in a (100) wafer under a rigid, non-etching mask. The floor and two {111} walls stay plane and recede along their normals at constant rates Ra (floor) and Rb (walls); no other facets form. B is the walls' inclination to the surface (physically, cos B = 1/√3), T the time, W0 and D0 the initial floor width and depth. Depths count downwards from the mask's underside. At time T, Ds is the floor depth, Ws the floor width while the floor exists, and Ps each wall plane's distance from the centre of the mask opening. The wall planes meet at the apex, at depth Ps/cos B. Q = √3·Rb/Ra is the rate ratio relative to its threshold: for Q < 1 the trench becomes a V once the floor has descended by W0/(√2·(1−Q)).
-/

open Real

namespace FacetTakeoverInAVapourEtched

/-- The top width of the cavity, 2·Ps/sin B, equals the mask opening W0 + 2·D0·cot B plus twice the undercut Rb·T/sin B. -/
theorem top_width_eq_mask_opening_add_twice_undercut (B T W0 D0 Rb Ps : ℝ) (hB : 0 < B) (hT : 0 < T) (hW0 : 0 < W0) (hD0 : 0 < D0)
    (hRb : 0 < Rb) (hne : sin B ≠ 0) (ePs : Ps = W0 * sin B / 2 + D0 * cos B + Rb * T) :
    2 * Ps / sin B = W0 + 2 * D0 * cos B / sin B + 2 * Rb * T / sin B := by
  subst ePs
  field_simp

/-- The expression W0/(√2·(1 − Q)), which for Q < 1 is the depth added until the V forms, has the logarithmic derivative Q/(1 − Q) with respect to ln Q. -/
theorem log_sensitivity_of_added_depth_at_closure (Q W0 : ℝ) (hQ : 0 < Q) (hW0 : 0 < W0) (hne : W0 / (√2 * (1 - Q)) ≠ 0)
    (hne1 : √2 * (1 - Q) ≠ 0) (hne2 : 1 - Q ≠ 0) :
    Q * deriv (fun Q ↦ W0 / (√2 * (1 - Q))) Q / (W0 / (√2 * (1 - Q))) = Q / (1 - Q) := by
  have hder : HasDerivAt (fun Q ↦ W0 / (√2 * (1 - Q))) _ Q :=
    (hasDerivAt_const _ W0).fun_div (((hasDerivAt_id' _).const_sub 1).const_mul (√2)) hne1
  rw [hder.deriv]
  field_simp
  ring

/-- The floor width Ws = W0 + 2·T·(Rb − Ra·cos B)/sin B equals 2·cot B times the difference between the apex depth Ps/cos B and the floor depth Ds. -/
theorem floor_width_from_apex_height_below_floor (B T W0 D0 Ra Rb Ds Ps Ws : ℝ) (hB : 0 < B) (hT : 0 < T) (hW0 : 0 < W0) (hD0 : 0 < D0)
    (hRa : 0 < Ra) (hRb : 0 < Rb) (hne : sin B ≠ 0) (hne1 : cos B ≠ 0)
    (eDs : Ds = D0 + Ra * T) (ePs : Ps = W0 * sin B / 2 + D0 * cos B + Rb * T)
    (eWs : Ws = W0 + 2 * T * (Rb - Ra * cos B) / sin B) :
    2 * (Ps / cos B - Ds) * cos B / sin B = Ws := by
  subst eWs ePs eDs
  field_simp
  ring

/-- The depth of the apex where the two wall planes meet has the time derivative Rb/cos B. -/
theorem apex_descent_rate (B T W0 D0 Rb : ℝ) (hB : 0 < B) (hT : 0 < T) (hW0 : 0 < W0) (hD0 : 0 < D0) (hRb : 0 < Rb)
    (hne : cos B ≠ 0) :
    deriv (fun T ↦ (W0 * sin B / 2 + D0 * cos B + Rb * T) / cos B) T = Rb / cos B := by
  have hder : HasDerivAt (fun T ↦ (W0 * sin B / 2 + D0 * cos B + Rb * T) / cos B) _ T :=
    (((hasDerivAt_id' _).const_mul Rb).const_add (W0 * sin B / 2 + D0 * cos B)).div_const (cos B)
  rw [hder.deriv]
  ring

end FacetTakeoverInAVapourEtched
